import Mathlib

/-!
# Electron density in a pulsed oxygen plasma

A uniform oxygen plasma is driven by square power pulses. The gas composition and the ratio of negative ions to electrons are fixed, and the electron temperature settles at once after each switch. With the power on, the energy spent per ionization is constant; with it off, there is no ionization. The net loss frequency of electrons (walls and attachment less detachment) is v1 with the power on and v2 with it off.

Npk is the steady electron density under continuous power at the pulse's peak level, so ionization produces v1·Npk electrons per volume and time. In a powered phase, n0 is the density at the start and non the density after the time tt. The powered phase lasts t1 and the off phase t2, with the decay factors fa = exp(−v1·t1) and fb = exp(−v2·t2). nend is the density at the end of the powered phase in the periodic state.
-/

open Real

namespace ElectronDensityInAPulsedOxygen

/-- With the power on, the density that relaxes exponentially from n0 towards Npk changes at the rate v1·Npk − v1·non, which is ionization minus net loss. -/
theorem powered_phase_density_satisfies_rate_equation (v1 Npk n0 tt non : ℝ) (hv1 : 0 < v1) (hNpk : 0 < Npk) (hn0 : 0 < n0) (htt : 0 < tt)
    (enon : non = Npk + (n0 - Npk) * exp ((-v1) * tt)) :
    deriv (fun tt ↦ Npk + (n0 - Npk) * exp ((-v1) * tt)) tt = v1 * Npk - v1 * non := by
  subst enon
  have hder : HasDerivAt (fun tt ↦ Npk + (n0 - Npk) * exp ((-v1) * tt)) _ tt :=
    (((hasDerivAt_id' _).const_mul (-v1)).exp.const_mul (n0 - Npk)).const_add Npk
  rw [hder.deriv]
  ring

/-- If a powered phase ends with the density Npk·(1 − fa)/(1 − fa·fb), the decay in the off phase and the relaxation in the next powered phase lead back to the same density. -/
theorem end_of_pulse_density_repeats_after_one_period (t1 t2 v1 v2 Npk fa fb nend : ℝ) (ht1 : 0 < t1) (ht2 : 0 < t2) (hv1 : 0 < v1)
    (hv2 : 0 < v2) (hNpk : 0 < Npk) (hne : 1 - fa * fb ≠ 0) (efa : fa = exp ((-v1) * t1))
    (efb : fb = exp ((-v2) * t2)) (enend : nend = Npk * (1 - fa) / (1 - fa * fb)) :
    Npk * (1 - fa) + fa * fb * nend = nend := by
  subst enend efb efa
  grind

end ElectronDensityInAPulsedOxygen
